import Mathlib

/-!
# Power balance of a waveguide ring with an absorbing nanowire

A bus waveguide feeds a ring resonator through a lossless point coupler, and a nanowire covers a short segment of the ring opposite the coupler. Light circulates in one direction and one mode, without reflections, and is on resonance in the steady state. The real number r is the self-coupling coefficient of the coupler for field amplitudes, and a is the field transmission of one round trip, including all losses in the ring. The ratio of the output to the input field amplitude in the bus is then (r − a)/(1 − r·a). The covered segment has the power transmission w, and each of the two equal bare arcs between coupler and wire has the power transmission p.
-/

open Real

namespace PowerBalanceOfAWaveguideRing

/-- For a bus field ratio of (r − a)/(1 − r·a), the fraction of the input power missing at the bus output is (1 − a²)(1 − r²)/(1 − r·a)². -/
theorem missing_power_fraction_on_resonance (r a : ℝ) (hr : 0 < r) (ha : 0 < a) (hne : 1 - r * a ≠ 0) (hne1 : (1 - r * a) ^ 2 ≠ 0) :
    1 - ((r - a) / (1 - r * a)) ^ 2 = (1 - a ^ 2) * (1 - r ^ 2) / (1 - r * a) ^ 2 := by
  field_simp
  ring

/-- The power losses in the first bare arc, the wire and the second bare arc, each as a fraction of the power just past the coupler, add up to 1 − p²w. -/
theorem arc_and_wire_losses_sum_to_round_trip_loss (p w : ℝ) (hp : 0 < p) (hw : 0 < w) :
    1 - p + p * (1 - w) + p * w * (1 - p) = 1 - p ^ 2 * w := by
  ring

end PowerBalanceOfAWaveguideRing
